import Mathlib

/-!
# Effective diffusivity of a gas in a glassy polymer with microvoids

Carbon dioxide diffuses through a glassy resist film as two populations in local equilibrium: molecules dissolved in the polymer, at concentration u, and molecules held in microvoids, at concentration k·u/(1 + a·u). Here k is the dimensionless initial slope of the microvoid isotherm and a is its saturation parameter, a volume per molecule. The total concentration is C = u + k·u/(1 + a·u).

Each population obeys Fick's law along x, with constant diffusivity D for dissolved molecules and f·D for held ones. The total flux is then J = −D·∂ₓ[u + f·k·u/(1 + a·u)]. The effective diffusivity, defined by J = −D_eff·∂ₓC, is therefore D times the derivative of this bracket with respect to u, divided by dC/du. In the theorems, u, k, a, f and D are positive, and derivatives are taken with respect to u.
-/

open Real

namespace EffectiveDiffusivityOfAGasIn

/-- The derivative of the total concentration with respect to the dissolved concentration u is 1 + k/(1 + a·u)². -/
theorem total_concentration_slope (u k a : ℝ) (hu : 0 < u) (hk : 0 < k) (ha : 0 < a) :
    deriv (fun u ↦ u + k * u / (1 + a * u)) u = 1 + k / (1 + a * u) ^ 2 := by
  have hder : HasDerivAt (fun u ↦ u + k * u / (1 + a * u)) _ u :=
    (hasDerivAt_id' _).fun_add (((hasDerivAt_id' _).const_mul k).fun_div (((hasDerivAt_id' _).const_mul a).const_add 1) (by positivity))
  rw [hder.deriv]
  ring

/-- D times the derivative of the mobility-weighted concentration u + f·k·u/(1 + a·u), divided by the derivative of the total concentration (assumed nonzero), equals D·(1 + f·g)/(1 + g), where g = k/(1 + a·u)². -/
theorem effective_diffusivity_from_ratio_of_slopes (u k a f D : ℝ) (hu : 0 < u) (hk : 0 < k) (ha : 0 < a) (hf : 0 < f) (hD : 0 < D)
    (hne : deriv (fun u ↦ u + k * u / (1 + a * u)) u ≠ 0) :
    D * deriv (fun u ↦ u + f * k * u / (1 + a * u)) u / deriv (fun u ↦ u + k * u / (1 + a * u)) u = D * (1 + f * k / (1 + a * u) ^ 2) / (1 + k / (1 + a * u) ^ 2) := by
  have hder1 : HasDerivAt (fun u ↦ u + f * k * u / (1 + a * u)) _ u :=
    (hasDerivAt_id' _).fun_add (((hasDerivAt_id' _).const_mul (f * k)).fun_div (((hasDerivAt_id' _).const_mul a).const_add 1) (by positivity))
  have hder2 : HasDerivAt (fun u ↦ u + k * u / (1 + a * u)) _ u :=
    (hasDerivAt_id' _).fun_add (((hasDerivAt_id' _).const_mul k).fun_div (((hasDerivAt_id' _).const_mul a).const_add 1) (by positivity))
  rw [hder1.deriv, hder2.deriv]
  ring

/-- The ratio (1 + f·k)/(1 + k), which is the expression for D_eff/D at u = 0, equals the mobility ratio f plus (1 − f)/(1 + k). -/
theorem dilute_diffusivity_ratio_decomposition (k f : ℝ) (hk : 0 < k) (hf : 0 < f) :
    (1 + f * k) / (1 + k) = f + (1 - f) / (1 + k) := by
  field_simp
  ring

end EffectiveDiffusivityOfAGasIn
